import Mathlib

/-!
# Circular and linear strengths of a vibrationally induced two-photon line

A two-photon transition forbidden at the symmetric geometry, such as benzene's ¹A₁g → ¹B₂u, gains strength through one quantum of a harmonic mode of angular frequency ω. The symmetric two-photon tensor is expanded to first order in the mode's mass-weighted coordinates Qₖ, with derivatives Sₖ. Randomly oriented molecules absorb from one beam with unit polarization vector ε; p = |ε·ε|² is 1 for linear and 0 for circular light. The orientational average of ε_a ε_b ε_c* ε_d* has the form α·δ_ab·δ_cd + β(δ_ac·δ_bd + δ_ad·δ_bc).

Summed over the mode's degenerate partners k, tt is the squared trace of Sₖ, and nn is the sum of squared elements of its traceless part. The averaged line strength, summed over the totally symmetric progression, is taken as [(2p−1)·tt + (3−p)(nn + tt/3)]/15 in units of ħ/(2ω).
-/

open Real

namespace CircularAndLinearStrengthsOfA

/-- For p > 0, the coefficients α = (2p − 1)/15 and β = (3 − p)/30 satisfy 9α + 6β = p, the condition from contracting the polarization average with δ_ab·δ_cd. -/
theorem isotropic_coefficients_satisfy_trace_contraction (p : ℝ) (hp : 0 < p) :
    9 * (2 * p - 1) / 15 + 6 * (3 - p) / 30 = p := by
  ring

/-- For p > 0, the coefficients α = (2p − 1)/15 and β = (3 − p)/30 satisfy 3α + 12β = 1, the condition from contracting the polarization average with δ_ac·δ_bd. -/
theorem isotropic_coefficients_satisfy_norm_contraction (p : ℝ) (hp : 0 < p) :
    3 * (2 * p - 1) / 15 + 12 * (3 - p) / 30 = 1 := by
  ring

/-- For linear light (p = 1) and positive tt and nn, the expression for the averaged line strength reduces to tt/9 + 2·nn/15, in units of ħ/(2ω). -/
theorem line_strength_for_linear_polarization (tt nn : ℝ) (htt : 0 < tt) (hnn : 0 < nn) :
    ((2 * 1 - 1) * tt + (3 - 1) * (nn + tt / 3)) / 15 = tt / 9 + 2 * nn / 15 := by
  ring

/-- For circular light (p = 0) and positive tt and nn, the trace term tt cancels and the expression for the averaged line strength reduces to nn/5, in units of ħ/(2ω). -/
theorem line_strength_for_circular_polarization (tt nn : ℝ) (htt : 0 < tt) (hnn : 0 < nn) :
    ((2 * 0 - 1) * tt + (3 - 0) * (nn + tt / 3)) / 15 = nn / 5 := by
  ring

/-- For positive tt and nn, the ratio of the circular strength nn/5 to the linear strength tt/9 + 2·nn/15 equals 9·nn/(5·tt + 6·nn). -/
theorem circular_to_linear_strength_ratio (tt nn : ℝ) (htt : 0 < tt) (hnn : 0 < nn) :
    nn / 5 / (tt / 9 + 2 * nn / 15) = 9 * nn / (5 * tt + 6 * nn) := by
  field_simp
  ring

end CircularAndLinearStrengthsOfA
